import Mathlib

/-!
# Small-shift reflection signal in gate-based spin readout: dependence on the coupling

A double quantum dot is read out through a one-port parallel resonator with capacitance C for the triplet and C + ΔC for the singlet, ΔC > 0. The resonator is probed in steady state at the triplet resonance; its inductance and loss are independent of spin. With internal and external quality factors Q₀ and Q_ext, bs = Q₀/Q_ext > 0 is the coupling coefficient (bs = 1 is critical coupling), and xs = Q₀ΔC/C > 0 is the scaled capacitance shift. The reflection coefficient is Γ(xs) = 2·bs/(1 + bs + i·xs) − 1 for the singlet and Γ(0) for the triplet. The signal is |Γ(xs) − Γ(0)|. The theorems concern its first-order approximation in xs, the linearized signal S_lin = 2·xs·bs/(1 + bs)², which approximates the signal only when xs ≪ 1 + bs.
-/

open Real

namespace SmallShiftReflectionSignalInGate

/-- For bs > 0, the coupling factor bs/(1 + bs)² of the linearized signal has derivative (1 − bs)/(1 + bs)³ with respect to bs. -/
theorem deriv_coupling_factor_of_linearized_signal (bs : ℝ) (hbs : 0 < bs) :
    deriv (fun bs ↦ bs / (1 + bs) ^ 2) bs = (1 - bs) / (1 + bs) ^ 3 := by
  have hder : HasDerivAt (fun bs ↦ bs / (1 + bs) ^ 2) _ bs :=
    (hasDerivAt_id' _).fun_div (((hasDerivAt_id' _).const_add 1).fun_pow 2) (by positivity)
  rw [hder.deriv]
  field_simp
  ring

/-- At critical coupling, bs = 1, the linearized signal 2·xs·bs/(1 + bs)² equals xs/2. -/
theorem linearized_signal_at_critical_coupling_eq_half_shift (xs : ℝ) (hxs : 0 < xs) :
    2 * 1 * xs / (1 + 1) ^ 2 = xs / 2 := by
  ring

end SmallShiftReflectionSignalInGate
